import Mathlib

/-!
# Electron recoil in the luminescence of a negative trion

A negative trion, two electrons and one hole, moves freely in a plane layer with parabolic bands. One electron recombines with the hole and a photon is emitted. The photon carries away no in-plane momentum and no phonon takes part, so the remaining electron takes over the whole wave vector of the trion. K is the magnitude of this wave vector, m1 the effective mass of each electron, m2 that of the hole, and hb the reduced Planck constant ℏ. The trion thus has mass 2·m1 + m2, and the exciton, one electron bound to the hole, has mass m1 + m2. Along the direction of the wave vector, x is the coordinate of the point where electron and hole recombine, and r is the displacement of the remaining electron from that point.
-/

open Real

namespace ElectronRecoilInTheLuminescenceOf

/-- The kinetic energy of the trion minus that of the remaining electron with the same wave vector equals the trion's kinetic energy multiplied by −(m1 + m2)/m1. -/
theorem trion_minus_electron_kinetic_energy (K m1 m2 hb : ℝ) (hK : 0 < K) (hm1 : 0 < m1) (hm2 : 0 < m2) (hhb : 0 < hb) :
    hb ^ 2 * K ^ 2 / (2 * (2 * m1 + m2)) - hb ^ 2 * K ^ 2 / (2 * m1) = (-((m1 + m2) / m1)) * hb ^ 2 * K ^ 2 / (2 * (2 * m1 + m2)) := by
  field_simp
  ring

/-- The phase K·R of the trion, with R its centre-of-mass coordinate, minus the phase K·(x + r) of the remaining electron equals −(m1 + m2)/(2·m1 + m2) · K·r. -/
theorem phase_difference_trion_and_remaining_electron (K m1 m2 x r : ℝ) (hK : 0 < K) (hm1 : 0 < m1) (hm2 : 0 < m2) (hx : 0 < x) (hr : 0 < r) :
    K * ((m1 + m2) * x + m1 * (x + r)) / (2 * m1 + m2) - K * (x + r) = (-(m1 + m2)) / (2 * m1 + m2) * K * r := by
  field_simp
  ring

/-- For the relative wave vector (m1 + m2)/(2·m1 + m2) · K and the reduced mass of electron and exciton, the kinetic energy equals that of the remaining electron minus that of the trion. -/
theorem relative_kinetic_energy_eq_recoil_energy (K m1 m2 hb : ℝ) (hK : 0 < K) (hm1 : 0 < m1) (hm2 : 0 < m2) (hhb : 0 < hb) :
    hb ^ 2 * ((m1 + m2) / (2 * m1 + m2) * K) ^ 2 / (2 * m1 * (m1 + m2) / (2 * m1 + m2)) = hb ^ 2 * K ^ 2 / (2 * m1) - hb ^ 2 * K ^ 2 / (2 * (2 * m1 + m2)) := by
  field_simp
  ring

end ElectronRecoilInTheLuminescenceOf
